import Mathlib

/-!
# Mathieu's equation at small q: the characteristic exponent and the inverted pendulum

Mathieu's equation y″ + (a − 2q cos 2x)y = 0 has a solution with y(x + π) = exp(iπν)y(x); nu is this characteristic exponent ν. Its Fourier recurrence gives a = ν² − T(2+ν) − T(2−ν), where the continued fraction T(k) is q²/(k² − a) to leading order in q. Near a = q = 0 this yields ν² ≈ a + q²/2.

A frictionless inverted pendulum is a point mass on a massless rod of length Ls, under gravitational acceleration Gs. Its pivot has height −As·cos(Ws·t), with amplitude As and angular frequency Ws. Linearised about the upward vertical, with x = Ws·t/2, its motion obeys Mathieu's equation with a = −4Gs/(Ls·Ws²) and q = 2As/Ls. The slow angular frequency is ω = ν·Ws/2. The theorems verify algebraic steps under these premises.
-/

open Real

namespace MathieuSEquationAtSmallQ

/-- For positive ν and nonzero denominators, the terms 1/(k² − ν²) of the two neighbouring harmonics k = 2 + ν and k = 2 − ν add up to 1/(2(1 − ν²)). -/
theorem sum_of_neighbouring_harmonic_coefficients (nu : ℝ) (hnu : 0 < nu) (hne : (2 + nu) ^ 2 - nu ^ 2 ≠ 0)
    (hne1 : (2 - nu) ^ 2 - nu ^ 2 ≠ 0) (hne2 : 2 * (1 - nu ^ 2) ≠ 0) :
    1 / ((2 + nu) ^ 2 - nu ^ 2) + 1 / ((2 - nu) ^ 2 - nu ^ 2) = 1 / (2 * (1 - nu ^ 2)) := by
  grind

/-- With the pendulum's values of a and q, the leading-order expression (Ws²/4)(a + q²/2) for the squared slow angular frequency equals As²·Ws²/(2Ls²) − Gs/Ls. -/
theorem inverted_pendulum_leading_order_slow_frequency_squared (Ls Gs As Ws : ℝ) (hLs : 0 < Ls) (hGs : 0 < Gs) (hAs : 0 < As) (hWs : 0 < Ws) :
    Ws ^ 2 / 4 * ((-4) * Gs / (Ls * Ws ^ 2) + (2 * As / Ls) ^ 2 / 2) = As ^ 2 * Ws ^ 2 / (2 * Ls ^ 2) - Gs / Ls := by
  field_simp
  ring

end MathieuSEquationAtSmallQ
